import Mathlib

/-!
# Mean delay of two complementary inverters in series

Identical complementary inverters are connected in series. Each has an n-channel transistor of width wn and a p-channel transistor of width wp, with electron mobility un and hole mobility up. Both transistors have gate length l, gate capacitance per area cg and the same overdrive. Each output carries only the gate capacitance of the next inverter, cg·l·(wn + wp), and only one transistor conducts during switching. The fall delay is then this load times l/(un·cg·wn), and the rise delay is the load times l/(up·cg·wp), both up to one common factor set by the supply voltage and the shape of the current law.

The width ratio is r = wp/wn, the mobility ratio is M = un/up, and s = r/√M. The delay factor (1 + r)(1 + M/r) is the mean delay per stage of an edge passing through two inverters, divided by a constant independent of r.
-/

open Real

namespace MeanDelayOfTwoComplementaryInverters

/-- The sum of the fall and rise delays, without their common factor, equals l²/un times the delay factor, with the width ratio wp/wn and the mobility ratio un/up written out. -/
theorem fall_plus_rise_delay_in_width_and_mobility_ratios (wn wp un up cg l : ℝ) (hwn : 0 < wn) (hwp : 0 < wp) (hun : 0 < un) (hup : 0 < up)
    (hcg : 0 < cg) (hl : 0 < l) :
    cg * l * (wn + wp) * (l / (un * cg * wn) + l / (up * cg * wp)) = l ^ 2 / un * (1 + wp / wn) * (1 + un / up / (wp / wn)) := by
  field_simp

/-- The delay factor at width ratio r equals (1 + √M)² plus the term (r − √M)²/r. -/
theorem delay_factor_complete_square (r M : ℝ) (hr : 0 < r) (hM : 0 < M) :
    (1 + r) * (1 + M / r) = (1 + √M) ^ 2 + (r - √M) ^ 2 / r := by
  grind

/-- At the width ratio s·√M, the delay factor differs from its value at the width ratio √M by √M·(s − 1)²/s. -/
theorem delay_factor_excess_at_scaled_width_ratio (M s : ℝ) (hM : 0 < M) (hs : 0 < s) :
    (1 + s * √M) * (1 + √M / s) - (1 + √M) ^ 2 = √M * (s - 1) ^ 2 / s := by
  field_simp
  ring

end MeanDelayOfTwoComplementaryInverters
